import Mathlib

/-!
# The collector RC product of a bipolar transistor with a three-node base network

A bipolar transistor's base is a ladder of resistances p1 (contact), p2 (link), p3 (intrinsic), starting at the terminal; capacitances k1, k2, k3 join the nodes after them to the collector. g is the transconductance, cp the base–emitter capacitance, w the angular frequency; all are positive, and xS = w·cp/g. CS is the total collector capacitance, RbS the total base resistance. The collector time constant tauS sums each capacitance times the resistance between its node and the terminal; tauwS wrongly omits k1·p1. QS sums each resistance times the squared capacitance beyond it.

Well above the beta cutoff, with w·RbS·CS ≪ 1, Mason's unilateral gain U is taken to obey, through second order in the collector capacitances,

1/U = 4[xS·w·tauS + w²·QS/g + xS²·w²·(RbS·QS − tauS²)].

dltS and etaS are relative corrections, entering 1/U as 1 − dltS + etaS.
-/

open Real

namespace TheCollectorRcProductOfA

/-- The collector time constant equals the sum of each resistance times all the collector capacitance beyond it. In particular, the contact resistance multiplies the total collector capacitance. -/
theorem time_constant_regrouped_by_resistors (p1 p2 p3 k1 k2 k3 CS tauS : ℝ) (hp1 : 0 < p1) (hp2 : 0 < p2) (hp3 : 0 < p3)
    (hk1 : 0 < k1) (hk2 : 0 < k2) (hk3 : 0 < k3) (eCS : CS = k1 + k2 + k3)
    (etauS : tauS = k1 * p1 + k2 * (p1 + p2) + k3 * (p1 + p2 + p3)) :
    tauS = p1 * CS + p2 * (k2 + k3) + p3 * k3 := by
  subst etauS eCS
  ring

/-- The second-order expression for 1/U equals 4·w²·tauS/ωT times the factor 1 − dltS + etaS, where ωT = g/(cp + CS) is the transit angular frequency. -/
theorem second_order_inverse_gain_factored (p1 p2 p3 k1 k2 k3 g w cp CS QS RbS tauS dltS etaS xS : ℝ) (hp1 : 0 < p1) (hp2 : 0 < p2)
    (hp3 : 0 < p3) (hk1 : 0 < k1) (hk2 : 0 < k2) (hk3 : 0 < k3) (hg : 0 < g) (hw : 0 < w)
    (hcp : 0 < cp) (eCS : CS = k1 + k2 + k3)
    (eQS : QS = p1 * CS ^ 2 + p2 * (k2 + k3) ^ 2 + p3 * k3 ^ 2) (eRbS : RbS = p1 + p2 + p3)
    (etauS : tauS = k1 * p1 + k2 * (p1 + p2) + k3 * (p1 + p2 + p3))
    (edltS : dltS = (CS * tauS - QS) / ((cp + CS) * tauS))
    (eetaS : etaS = w ^ 2 * cp ^ 2 * (RbS * QS - tauS ^ 2) / (g * (cp + CS) * tauS))
    (exS : xS = w * cp / g) :
    4 * (xS * w * tauS + w ^ 2 * QS / g + xS ^ 2 * w ^ 2 * (RbS * QS - tauS ^ 2)) = 4 * w ^ 2 * tauS * (cp + CS) / g * (1 - dltS + etaS) := by
  subst exS eetaS edltS etauS eRbS eQS eCS
  field_simp
  ring

/-- The factor RbS·QS − tauS² in the numerator of etaS equals a sum over pairs of resistors: the product of the two resistances times the square of the collector capacitance attached between them. -/
theorem eta_numerator_factor_eq_weighted_sum_of_squares (p1 p2 p3 k1 k2 k3 CS QS RbS tauS : ℝ) (hp1 : 0 < p1) (hp2 : 0 < p2) (hp3 : 0 < p3)
    (hk1 : 0 < k1) (hk2 : 0 < k2) (hk3 : 0 < k3) (eCS : CS = k1 + k2 + k3)
    (eQS : QS = p1 * CS ^ 2 + p2 * (k2 + k3) ^ 2 + p3 * k3 ^ 2) (eRbS : RbS = p1 + p2 + p3)
    (etauS : tauS = k1 * p1 + k2 * (p1 + p2) + k3 * (p1 + p2 + p3)) :
    RbS * QS - tauS ^ 2 = p1 * p2 * k1 ^ 2 + p1 * p3 * (k1 + k2) ^ 2 + p2 * p3 * k2 ^ 2 := by
  subst etauS eRbS eQS eCS
  ring

/-- With the link and intrinsic resistances set to zero, the collector time constant is the contact resistance times the total collector capacitance, however that capacitance is divided among the three nodes. -/
theorem merged_nodes_time_constant_eq_contact_resistance_mul_total_capacitance (p1 k1 k2 k3 CS : ℝ) (hp1 : 0 < p1) (hk1 : 0 < k1) (hk2 : 0 < k2) (hk3 : 0 < k3)
    (eCS : CS = k1 + k2 + k3) :
    k1 * p1 + k2 * (p1 + 0) + k3 * (p1 + 0 + 0) = p1 * CS := by
  subst eCS
  ring

/-- With the link and intrinsic resistances set to zero, one plus the expression for dltS equals one, so this correction vanishes. -/
theorem merged_nodes_delta_correction_vanishes (p1 k1 k2 k3 cp : ℝ) (hp1 : 0 < p1) (hk1 : 0 < k1) (hk2 : 0 < k2) (hk3 : 0 < k3)
    (hcp : 0 < cp)
    (hne : (cp + (k1 + k2 + k3)) * (k1 * p1 + k2 * (p1 + 0) + k3 * (p1 + 0 + 0)) ≠ 0) :
    1 + ((k1 + k2 + k3) * (k1 * p1 + k2 * (p1 + 0) + k3 * (p1 + 0 + 0)) - (p1 * (k1 + k2 + k3) ^ 2 + 0 * (k2 + k3) ^ 2 + 0 * k3 ^ 2)) / ((cp + (k1 + k2 + k3)) * (k1 * p1 + k2 * (p1 + 0) + k3 * (p1 + 0 + 0))) = 1 := by
  ring

/-- With the link and intrinsic resistances set to zero, one plus the expression for etaS equals one, so this correction vanishes at every positive frequency. -/
theorem merged_nodes_eta_correction_vanishes (p1 k1 k2 k3 g w cp : ℝ) (hp1 : 0 < p1) (hk1 : 0 < k1) (hk2 : 0 < k2) (hk3 : 0 < k3)
    (hg : 0 < g) (hw : 0 < w) (hcp : 0 < cp)
    (hne : g * (cp + (k1 + k2 + k3)) * (k1 * p1 + k2 * (p1 + 0) + k3 * (p1 + 0 + 0)) ≠ 0) :
    1 + w ^ 2 * cp ^ 2 * ((p1 + 0 + 0) * (p1 * (k1 + k2 + k3) ^ 2 + 0 * (k2 + k3) ^ 2 + 0 * k3 ^ 2) - (k1 * p1 + k2 * (p1 + 0) + k3 * (p1 + 0 + 0)) ^ 2) / (g * (cp + (k1 + k2 + k3)) * (k1 * p1 + k2 * (p1 + 0) + k3 * (p1 + 0 + 0))) = 1 := by
  ring

/-- The ratio of the full collector time constant to the one that omits k1·p1 has the derivative k1·(p2·(k2 + k3) + p3·k3)/tauwS² with respect to the contact resistance p1, with the other resistances and the capacitances held fixed. -/
theorem deriv_time_constant_ratio_wrt_contact_resistance (p1 p2 p3 k1 k2 k3 tauwS : ℝ) (hp1 : 0 < p1) (hp2 : 0 < p2) (hp3 : 0 < p3) (hk1 : 0 < k1)
    (hk2 : 0 < k2) (hk3 : 0 < k3) (etauwS : tauwS = k2 * (p1 + p2) + k3 * (p1 + p2 + p3)) :
    deriv (fun p1 ↦ (k1 * p1 + k2 * (p1 + p2) + k3 * (p1 + p2 + p3)) / (k2 * (p1 + p2) + k3 * (p1 + p2 + p3))) p1 = k1 * (p2 * (k2 + k3) + p3 * k3) / tauwS ^ 2 := by
  subst etauwS
  have hder : HasDerivAt (fun p1 ↦ (k1 * p1 + k2 * (p1 + p2) + k3 * (p1 + p2 + p3)) / (k2 * (p1 + p2) + k3 * (p1 + p2 + p3))) _ p1 :=
    ((((hasDerivAt_id' _).const_mul k1).fun_add (((hasDerivAt_id' _).add_const p2).const_mul k2)).fun_add ((((hasDerivAt_id' _).add_const p2).add_const p3).const_mul k3)).fun_div ((((hasDerivAt_id' _).add_const p2).const_mul k2).fun_add ((((hasDerivAt_id' _).add_const p2).add_const p3).const_mul k3)) (by positivity)
  rw [hder.deriv]
  ring

end TheCollectorRcProductOfA
